import Mathlib

/-!
# The rectangular cooling fin at fixed amount of metal: boundary conditions and two derivatives

A thin rectangular fin of length L, thickness t and constant conductivity k loses heat steadily through its two faces, with constant heat transfer coefficient hh. No heat crosses its tip or edges. The base is warmer than the air by th0, and x is the distance from the base. With m = √(2·hh/(k·t)), the temperature excess over the air is θ(x) = th0·cosh(m(L − x))/cosh(mL). The dimensionless length is b = mL.

The heat flow per unit width is q = th0·√(2·hh·k·t)·tanh b, and s(b) = 2b/sinh 2b is ∂ln q/∂ln L at fixed t. At fixed profile area L·t, q is greatest where s = 1/3, that is, sinh 2b = 6b. The positive root is computed by iterating b ↦ arsinh(6b)/2, and the derivative of s gives the curvature of the peak. These formulas are taken as given.
-/

open Real

namespace TheRectangularCoolingFinAtFixed

/-- At the base, x = 0, the excess temperature profile θ(x) takes the value th0. -/
theorem excess_temperature_at_base (L t k hh th0 : ℝ) (hL : 0 < L) (ht : 0 < t) (hk : 0 < k) (hhh : 0 < hh) (hth0 : 0 < th0) :
    th0 * cosh (√(2 * hh / (k * t)) * (L - 0)) / cosh (√(2 * hh / (k * t)) * L) = th0 := by
  field_simp
  ring

/-- The derivative dθ/dx of the excess temperature profile is zero at x = L, so the profile meets the adiabatic tip condition. -/
theorem temperature_gradient_vanishes_at_tip (L t k hh th0 : ℝ) (hL : 0 < L) (ht : 0 < t) (hk : 0 < k) (hhh : 0 < hh) (hth0 : 0 < th0) :
    deriv (fun x ↦ th0 * cosh (√(2 * hh / (k * t)) * (L - x)) / cosh (√(2 * hh / (k * t)) * L)) L = 0 := by
  have hder : HasDerivAt (fun x ↦ th0 * cosh (√(2 * hh / (k * t)) * (L - x)) / cosh (√(2 * hh / (k * t)) * L)) _ L :=
    ((((hasDerivAt_id' _).const_sub L).const_mul (√(2 * hh / (k * t)))).cosh.const_mul th0).div_const (cosh (√(2 * hh / (k * t)) * L))
  rw [hder.deriv]
  norm_num

/-- For b > 0, the iteration map b ↦ arsinh(6b)/2 has the derivative 3/√(1 + 36b²) with respect to b. -/
theorem derivative_of_iteration_map (b : ℝ) (hb : 0 < b) :
    deriv (fun b ↦ arsinh (6 * b) / 2) b = 3 / √(1 + 36 * b ^ 2) := by
  have hder : HasDerivAt (fun b ↦ arsinh (6 * b) / 2) _ b :=
    ((hasDerivAt_id' _).const_mul 6).arsinh.div_const 2
  rw [hder.deriv]
  ring

/-- For b > 0, the function s(b) = 2b/sinh 2b satisfies b·ds/db = s·(1 − 2b·coth 2b). -/
theorem derivative_of_length_sensitivity (b : ℝ) (hb : 0 < b) :
    b * deriv (fun b ↦ 2 * b / sinh (2 * b)) b = 2 * b / sinh (2 * b) * (1 - 2 * b * cosh (2 * b) / sinh (2 * b)) := by
  have hder : HasDerivAt (fun b ↦ 2 * b / sinh (2 * b)) _ b :=
    ((hasDerivAt_id' _).const_mul 2).fun_div ((hasDerivAt_id' _).const_mul 2).sinh (by positivity)
  rw [hder.deriv]
  field_simp

end TheRectangularCoolingFinAtFixed
